import Mathlib

/-!
# Fowler–Nordheim tunnelling into a gate oxide: WKB exponent and field sensitivity

Electrons tunnel from an emitter at zero temperature through a triangular barrier into the conduction band of a gate oxide. Both bands are parabolic, the oxide holds no charge, and image forces are neglected. The barrier height above the emitter Fermi level is p. For an electron, u is the sum of its energy depth below the Fermi level and ħ²k²/(2m), with k its wave number parallel to the interface and m the oxide electron mass. The magnitude of the oxide field is f, and b = 4√(2m) p^(3/2)/(3qħ), with q the elementary charge. The WKB transmission probability is exp(−(b/f)(1 + u/p)^(3/2)), and the leading low-field current density is proportional to f² exp(−b/f), with a prefactor independent of f.
-/

open Real

namespace FowlerNordheimTunnellingIntoAGate

/-- The factor (1 + u/p)^(3/2) in the WKB exponent has the derivative 3/(2p) with respect to u at u = 0. -/
theorem deriv_wkb_exponent_factor_at_zero (p : ℝ) (hp : 0 < p) :
    deriv (fun u ↦ (√(1 + u / p)) ^ 3) 0 = 3 / (2 * p) := by
  have hder : HasDerivAt (fun u ↦ (√(1 + u / p)) ^ 3) _ 0 :=
    ((((hasDerivAt_id' _).div_const p).const_add 1).sqrt (by positivity)).fun_pow 3
  rw [hder.deriv]
  simp
  ring

/-- For a current density proportional to f² exp(−b/f), the logarithmic slope with respect to the oxide field f at fixed b is 2 + b/f. -/
theorem fowler_nordheim_log_slope_in_field (f b : ℝ) (hf : 0 < f) (hb : 0 < b) :
    f * deriv (fun f ↦ log (f ^ 2 * exp ((-b) / f))) f = 2 + b / f := by
  have hder : HasDerivAt (fun f ↦ log (f ^ 2 * exp ((-b) / f))) _ f :=
    (((hasDerivAt_id' _).fun_pow 2).fun_mul ((hasDerivAt_const _ (-b)).fun_div (hasDerivAt_id' _) (by positivity)).exp).log (by positivity)
  rw [hder.deriv]
  field_simp
  ring

end FowlerNordheimTunnellingIntoAGate
